import Mathlib

/-!
# Reflectance of a line array with alternating spacings

Identical, parallel circular cylinders of radius a and relative permittivity e1 lie in one plane in a medium of relative permittivity e2. Both media are lossless and non-magnetic. In a uniform static field E across a cylinder, the field inside is (1 − β)E, and the normal field just outside is (1 + β)E cos φ, with φ the angle from E.

The centre spacings alternate between p(1 + u) and p(1 − u). Light with wavenumber k in the medium meets the array at normal incidence, polarised across the lines. Each line responds as an electric dipole, the near field between lines is static, and only the specular order propagates. For the reflectance e1 > e2 is assumed, and with b = a²(e1 − e2)/(e1 + e2), B = b/p² and q = 2πkb/p. The reflectance is X²/(4 + X²), where X = q/(1 − B(π²/12 + π²/(4 cos²(πu/2)))).
-/

open Real

namespace ReflectanceOfALineArrayWith

/-- With β = (e1 − e2)/(e1 + e2), the normal displacement is continuous at the cylinder surface: e2(1 + β) = e1(1 − β). -/
theorem normal_displacement_continuous_at_cylinder (e1 e2 : ℝ) (he1 : 0 < e1) (he2 : 0 < e2) :
    e2 * (1 + (e1 - e2) / (e1 + e2)) = e1 * (1 - (e1 - e2) / (e1 + e2)) := by
  field_simp
  ring

/-- For B > 0, q > 0 and Bπ²/3 ≠ 1, the derivative of the model's reflectance with respect to u is zero at u = 0, where all spacings are equal. -/
theorem deriv_reflectance_eq_zero_at_equal_spacing (B q : ℝ) (hB : 0 < B) (hq : 0 < q)
    (hne : 4 + (q / (1 - B * (π ^ 2 / 12 + π ^ 2 / (4 * (cos (π * 0 / 2)) ^ 2)))) ^ 2 ≠ 0)
    (hne1 : 1 - B * (π ^ 2 / 12 + π ^ 2 / (4 * (cos (π * 0 / 2)) ^ 2)) ≠ 0)
    (hne2 : 4 * (cos (π * 0 / 2)) ^ 2 ≠ 0) :
    deriv (fun u ↦ (q / (1 - B * (π ^ 2 / 12 + π ^ 2 / (4 * (cos (π * u / 2)) ^ 2)))) ^ 2 / (4 + (q / (1 - B * (π ^ 2 / 12 + π ^ 2 / (4 * (cos (π * u / 2)) ^ 2)))) ^ 2)) 0 = 0 := by
  have hder : HasDerivAt (fun u ↦ (q / (1 - B * (π ^ 2 / 12 + π ^ 2 / (4 * (cos (π * u / 2)) ^ 2)))) ^ 2 / (4 + (q / (1 - B * (π ^ 2 / 12 + π ^ 2 / (4 * (cos (π * u / 2)) ^ 2)))) ^ 2)) _ 0 :=
    (((hasDerivAt_const _ q).fun_div (((((hasDerivAt_const _ (π ^ 2)).fun_div (((((hasDerivAt_id' _).const_mul π).div_const 2).cos.fun_pow 2).const_mul 4) (by positivity)).const_add (π ^ 2 / 12)).const_mul B).const_sub 1) (by positivity)).fun_pow 2).fun_div ((((hasDerivAt_const _ q).fun_div (((((hasDerivAt_const _ (π ^ 2)).fun_div (((((hasDerivAt_id' _).const_mul π).div_const 2).cos.fun_pow 2).const_mul 4) (by positivity)).const_add (π ^ 2 / 12)).const_mul B).const_sub 1) (by positivity)).fun_pow 2).const_add 4) (by positivity)
  rw [hder.deriv]
  norm_num

end ReflectanceOfALineArrayWith
